import Mathlib

/-!
# Absorber fraction and best period of a periodic X-ray multilayer

An X-ray multilayer alternates absorber (a) and spacer (s) layers with sharp interfaces and refractive indices 1−δ+iβ, where δ, β ≪ 1, βa > βs > 0 and δa > δs. The absorber fills the fraction g of each period, and bb = βs/(βa−βs). The mean permittivity has imaginary part mm = 2(βs+g(βa−βs)). With the origin at an absorber's centre, the permittivity's first Fourier coefficient is u = −vr+i·vi, where vr = 2(δa−δs)sin(πg)/π and vi = 2(βa−βs)sin(πg)/π.

Near the first Bragg order, s-polarised light is described by two slowly varying coupled waves. Their coupling matrix has eigenvalues whose square is D²−u², where D = X+i·mm and X is the real detuning set by the period. An infinitely deep stack reflects best at X = −vr·vi/mm, and for fixed materials this peak reflectance increases with sin(πg)/(g+bb).
-/

open Real

namespace AbsorberFractionAndBestPeriodOf

/-- For positive g and bb, the derivative of sin(πg)/(g + bb) with respect to the absorber fraction g is [π(g + bb)cos(πg) − sin(πg)]/(g + bb)². -/
theorem deriv_of_absorber_fraction_figure_of_merit (g bb : ℝ) (hg : 0 < g) (hbb : 0 < bb) :
    deriv (fun g ↦ sin (π * g) / (g + bb)) g = (π * (g + bb) * cos (π * g) - sin (π * g)) / (g + bb) ^ 2 := by
  have hder : HasDerivAt (fun g ↦ sin (π * g) / (g + bb)) _ g :=
    ((hasDerivAt_id' _).const_mul π).sin.fun_div ((hasDerivAt_id' _).add_const bb) (by positivity)
  rw [hder.deriv]
  ring

/-- For positive mm, vr and vi, the real part of D² − u² at the best period, X² − mm² − vr² + vi² with X² = (vr·vi/mm)², equals −(mm² − vi²)(mm² + vr²)/mm². -/
theorem real_part_of_squared_eigenvalue_factors_at_best_period (mm vr vi : ℝ) (hmm : 0 < mm) (hvr : 0 < vr) (hvi : 0 < vi) :
    (vr * vi / mm) ^ 2 - mm ^ 2 - vr ^ 2 + vi ^ 2 = (-(mm ^ 2 - vi ^ 2)) * (mm ^ 2 + vr ^ 2) / mm ^ 2 := by
  field_simp
  ring

end AbsorberFractionAndBestPeriodOf
